import Mathlib

/-!
# Momentum coordinates at a misoriented edge of a square-lattice superconductor

A superconductor on a square lattice of spacing a has a straight edge with inward normal (cos α, sin α), where tan α = n/m for coprime integers m and n. The lattice rows parallel to the edge are a distance d = a/√(m² + n²) apart and have period L = a√(m² + n²). Zero-energy Andreev states are counted at fixed momentum along the edge.

In the theorems, ms and ns stand for m and n, taken as arbitrary positive reals. The variable th is θ = k⊥d and Q is K = k∥L, where k⊥ and k∥ are the wave-vector components along the inward normal and the tangent (−sin α, cos α). Xg = kₓa and Yg = k_y a are the dimensionless components along the crystal axes. The premises eXg and eYg give the change of coordinates: kₓa = mθ − nK/(m² + n²) and k_y a = nθ + mK/(m² + n²).
-/

open Real

namespace MomentumCoordinatesAtAMisorientedEdge

/-- Under the change of coordinates, the combination m·k_y a − n·kₓa equals K, the dimensionless momentum along the edge. -/
theorem edge_momentum_from_crystal_components (th Q ms ns Xg Yg : ℝ) (hms : 0 < ms) (hns : 0 < ns)
    (eXg : Xg = ms * th - ns * Q / (ms ^ 2 + ns ^ 2))
    (eYg : Yg = ns * th + ms * Q / (ms ^ 2 + ns ^ 2)) :
    ms * Yg - ns * Xg = Q := by
  subst eYg eXg
  field_simp
  ring

/-- Under the change of coordinates, the combination m·kₓa + n·k_y a equals (m² + n²)θ, where θ is the dimensionless momentum normal to the edge. -/
theorem normal_momentum_from_crystal_components (th Q ms ns Xg Yg : ℝ) (hms : 0 < ms) (hns : 0 < ns)
    (eXg : Xg = ms * th - ns * Q / (ms ^ 2 + ns ^ 2))
    (eYg : Yg = ns * th + ms * Q / (ms ^ 2 + ns ^ 2)) :
    ms * Xg + ns * Yg = (ms ^ 2 + ns ^ 2) * th := by
  subst eYg eXg
  ring

end MomentumCoordinatesAtAMisorientedEdge
